import Mathlib

/-!
# Electrons and oxygen vacancies in an annealed SrTiO₃ film

A SrTiO₃ film equilibrates with oxygen: lattice oxygen ⇌ doubly ionised vacancy + 2 electrons + ½ O₂. The film is uniform and neutral, defects are dilute, electrons non-degenerate, the gas ideal, and holes are omitted. With nn the electron density, AA the density of singly ionised acceptors and pp the oxygen pressure in bar, neutrality gives the vacancy density [V] = (nn + AA)/2. The mass-action constant is K = [V]·nn²·√pp; it is written Kx in the cubic and KK in the acceptor exponent. The fraction ff = AA/(nn + AA) is the acceptors' share of the negative charge.

The assumed dependence on temperature TT is K = KK·exp[(HH/kk)(1/Tref − 1/TT)]. In this law KK is the value of K at the reference temperature Tref, HH is the reduction enthalpy and kk is Boltzmann's constant.
-/

open Real

namespace ElectronsAndOxygenVacanciesInAn

/-- The assumed temperature law of the mass-action constant satisfies the van 't Hoff relation kk·TT²·d(ln K)/dTT = HH. -/
theorem mass_action_constant_obeys_van_t_hoff (KK TT HH kk Tref : ℝ) (hKK : 0 < KK) (hTT : 0 < TT) (hHH : 0 < HH) (hkk : 0 < kk)
    (hTref : 0 < Tref) :
    kk * TT ^ 2 * deriv (fun TT ↦ log (KK * exp (HH / kk * (1 / Tref - 1 / TT)))) TT = HH := by
  have hder : HasDerivAt (fun TT ↦ log (KK * exp (HH / kk * (1 / Tref - 1 / TT)))) _ TT :=
    (((((hasDerivAt_const _ 1).fun_div (hasDerivAt_id' _) (by positivity)).const_sub (1 / Tref)).const_mul (HH / kk)).exp.const_mul KK).log (by positivity)
  rw [hder.deriv]
  field_simp
  ring

/-- If the law of mass action holds with the vacancy density (nn + AA)/2 set by neutrality, the electron density satisfies the cubic nn²(nn + AA) − 2·Kx/√pp = 0. -/
theorem electron_density_cubic_of_mass_action_and_neutrality (nn AA pp Kx : ℝ) (hnn : 0 < nn) (hAA : 0 < AA) (hpp : 0 < pp)
    (eKx : Kx = (nn + AA) / 2 * nn ^ 2 * √pp) :
    nn ^ 2 * (nn + AA) - 2 * Kx / √pp = 0 := by
  subst eKx
  field_simp
  ring

/-- For the cubic F = nn²(nn + AA) − 2·KK/√pp, the quotient −AA·(∂F/∂AA)/(nn·∂F/∂nn), which is the implicit-differentiation expression for d(ln nn)/d(ln AA), equals −ff/(3 − ff). -/
theorem acceptor_exponent_in_terms_of_acceptor_fraction (nn AA KK pp ff : ℝ) (hnn : 0 < nn) (hAA : 0 < AA) (hKK : 0 < KK) (hpp : 0 < pp)
    (hne : nn * deriv (fun nn ↦ nn ^ 2 * (nn + AA) - 2 * KK / √pp) nn ≠ 0)
    (hne1 : 3 - ff ≠ 0) (eff : ff = AA / (nn + AA)) :
    (-AA) * deriv (fun AA ↦ nn ^ 2 * (nn + AA) - 2 * KK / √pp) AA / (nn * deriv (fun nn ↦ nn ^ 2 * (nn + AA) - 2 * KK / √pp) nn) = (-ff) / (3 - ff) := by
  subst eff
  have hder1 : HasDerivAt (fun AA ↦ nn ^ 2 * (nn + AA) - 2 * KK / √pp) _ AA :=
    (((hasDerivAt_id' _).const_add nn).const_mul (nn ^ 2)).sub_const (2 * KK / √pp)
  have hder2 : HasDerivAt (fun nn ↦ nn ^ 2 * (nn + AA) - 2 * KK / √pp) _ nn :=
    (((hasDerivAt_id' _).fun_pow 2).fun_mul ((hasDerivAt_id' _).add_const AA)).sub_const (2 * KK / √pp)
  rw [hder1.deriv, hder2.deriv]
  grind

/-- The expression −1/(2(3 − ff)) for the pressure exponent of the electron density takes the value −1/5 when the acceptor density equals the electron density, so that ff = nn/(nn + nn). -/
theorem pressure_exponent_at_equal_electron_and_acceptor_density (nn : ℝ) (hnn : 0 < nn) (hne : 2 * (3 - nn / (nn + nn)) ≠ 0) :
    (-1) / (2 * (3 - nn / (nn + nn))) = (-1) / 5 := by
  field_simp
  ring

end ElectronsAndOxygenVacanciesInAn
